import Mathlib

/-!
# Logarithmic resistivity profile of a vacancy-depleted Mott–Schottky layer

A space-charge layer lies beside a positively charged grain-boundary core. It contains immobile, singly charged acceptors of uniform density, and oxygen vacancies of charge +2e carry the current. The permittivity is uniform, and the vacancy charge is neglected in Poisson's equation inside the layer. The vacancies are dilute, have a uniform mobility and follow the Boltzmann law.

Here x is the distance from the core edge, w is the width of the layer, and u = eφ₀/(kT), where φ₀ is the potential at the core edge measured from the bulk, e the elementary charge, k the Boltzmann constant and T the temperature. Under these premises the expression 2u(1 − x/w)² is ln(ρ/ρ∞) in the layer, with ρ the local vacancy resistivity and ρ∞ its bulk value.
-/

open Real

namespace LogarithmicResistivityProfileOfAVacancy

/-- The logarithm of the resistivity ratio, 2u(1 − x/w)², equals 2u − 4ux/w + 2ux²/w². -/
theorem log_resistivity_expansion (x w u : ℝ) (hx : 0 < x) (hw : 0 < w) (hu : 0 < u) :
    2 * u * (1 - x / w) ^ 2 = 2 * u - 4 * u * x / w + 2 * u * x ^ 2 / w ^ 2 := by
  ring

/-- At the core edge, x = 0, the derivative of the logarithm of the resistivity ratio with respect to x is −4u/w. -/
theorem log_resistivity_slope_at_core_edge (w u : ℝ) (hw : 0 < w) (hu : 0 < u) :
    deriv (fun x ↦ 2 * u * (1 - x / w) ^ 2) 0 = (-4) * u / w := by
  have hder : HasDerivAt (fun x ↦ 2 * u * (1 - x / w) ^ 2) _ 0 :=
    ((((hasDerivAt_id' _).div_const w).const_sub 1).fun_pow 2).const_mul (2 * u)
  rw [hder.deriv]
  ring

end LogarithmicResistivityProfileOfAVacancy
